import Mathlib

/-!
# Steady state and relaxation oscillation of a class-B laser

A single-mode laser is described by rate equations for the number N of excited carriers or atoms and the photon number S. Spontaneous emission into the mode is neglected.

In the four-level laser, the lower level empties at once and stimulated emission has the rate g·N·S. T is the upper-level lifetime, C the photon lifetime in the cavity, r the pump rate divided by its threshold value, and Nst and Sst are the steady values of N and S.

For a small disturbance linearised about this state, rb, Tb and Cb stand for r, T and C, t is the time, Gb = rb/(2·Tb) the damping rate and wb the angular frequency.

In the diode, T is the carrier lifetime, Nt the carrier number at transparency, and net stimulated emission has the rate g·(N − Nt)·S. The pump rate is proportional to the current, jd is the current divided by its threshold value, and Nd and Sd are the steady carrier and photon numbers.
-/

open Real

namespace SteadyStateAndRelaxationOscillationOf

/-- With Nst = 1/(g·C) and Sst = (r − 1)/(g·T), the pump rate r·Nst/T equals the sum of the upper-level decay rate and the stimulated emission rate. -/
theorem carrier_balance_at_steady_state (g T C r Nst Sst : ℝ) (hg : 0 < g) (hT : 0 < T) (hC : 0 < C) (hr : 0 < r)
    (eNst : Nst = 1 / (g * C)) (eSst : Sst = (r - 1) / (g * T)) :
    r * (1 / (g * C)) / T - Nst / T - g * Nst * Sst = 0 := by
  subst eSst eNst
  field_simp
  ring

/-- With the same Nst and Sst, stimulated emission supplies photons at the rate at which they leave the cavity. -/
theorem photon_balance_at_steady_state (g T C r Nst Sst : ℝ) (hg : 0 < g) (hT : 0 < T) (hC : 0 < C) (hr : 0 < r)
    (eNst : Nst = 1 / (g * C)) (eSst : Sst = (r - 1) / (g * T)) :
    g * Nst * Sst - Sst / C = 0 := by
  subst eSst eNst
  field_simp
  ring

/-- Per unit of initial photon surplus, the photon deviation is exp(−Gb·t)·(cos(wb·t) + (Gb/wb)·sin(wb·t)). Its time derivative multiplied by Tb/(rb − 1), which is the carrier deviation, equals −exp(−Gb·t)·sin(wb·t)/(Cb·wb). -/
theorem carrier_deviation_from_photon_ringing (t rb Tb Cb Gb wb : ℝ) (ht : 0 < t) (hrb : 0 < rb) (hTb : 0 < Tb) (hCb : 0 < Cb)
    (hne : rb - 1 ≠ 0) (hne1 : √((rb - 1) / (Tb * Cb) - (rb / (2 * Tb)) ^ 2) ≠ 0)
    (hne2 : Cb * wb ≠ 0) (eGb : Gb = rb / (2 * Tb))
    (ewb : wb = √((rb - 1) / (Tb * Cb) - Gb ^ 2)) :
    Tb / (rb - 1) * deriv (fun t ↦ exp ((-(rb / (2 * Tb))) * t) * (cos (√((rb - 1) / (Tb * Cb) - (rb / (2 * Tb)) ^ 2) * t) + rb / (2 * Tb) / √((rb - 1) / (Tb * Cb) - (rb / (2 * Tb)) ^ 2) * sin (√((rb - 1) / (Tb * Cb) - (rb / (2 * Tb)) ^ 2) * t))) t = (-exp ((-Gb) * t)) * sin (wb * t) / (Cb * wb) := by
  subst ewb eGb
  have hder : HasDerivAt (fun t ↦ exp ((-(rb / (2 * Tb))) * t) * (cos (√((rb - 1) / (Tb * Cb) - (rb / (2 * Tb)) ^ 2) * t) + rb / (2 * Tb) / √((rb - 1) / (Tb * Cb) - (rb / (2 * Tb)) ^ 2) * sin (√((rb - 1) / (Tb * Cb) - (rb / (2 * Tb)) ^ 2) * t))) _ t :=
    ((hasDerivAt_id' _).const_mul (-(rb / (2 * Tb)))).exp.fun_mul (((hasDerivAt_id' _).const_mul (√((rb - 1) / (Tb * Cb) - (rb / (2 * Tb)) ^ 2))).cos.fun_add (((hasDerivAt_id' _).const_mul (√((rb - 1) / (Tb * Cb) - (rb / (2 * Tb)) ^ 2))).sin.const_mul (rb / (2 * Tb) / √((rb - 1) / (Tb * Cb) - (rb / (2 * Tb)) ^ 2))))
  rw [hder.deriv]
  grind

/-- With Nd = Nt + 1/(g·C) and Sd = C·(jd − 1)·Nd/T, the diode's pump rate jd·Nd/T equals the sum of the carrier decay rate and the net stimulated emission rate. -/
theorem diode_carrier_balance_at_steady_state (g T C Nt jd Nd Sd : ℝ) (hg : 0 < g) (hT : 0 < T) (hC : 0 < C) (hNt : 0 < Nt)
    (hjd : 0 < jd) (eNd : Nd = Nt + 1 / (g * C)) (eSd : Sd = C * (jd - 1) * Nd / T) :
    jd * (Nt + 1 / (g * C)) / T - Nd / T - g * (Nd - Nt) * Sd = 0 := by
  subst eSd eNd
  field_simp
  ring

end SteadyStateAndRelaxationOscillationOf
